import Mathlib

/-!
# Access length removed by hole injection in a hybrid-drain transistor

A p-GaN drain injector supplies holes to a transistor's access section of length d. The hole sheet density, independent of current, falls exponentially from p₀ at the injector edge with decay length Lₐ. Each hole adds one mobile electron to the uniform sheet density n₀. Electron mobility and current are uniform, and hole current is not counted. The resistance relative to its value without injection is then the mean of 1/(1 + r·exp(−x)) over 0 ≤ x ≤ t, namely 1 − S/t, where S = ln((1 + r)/(1 + r·exp(−t))). Injection thus acts like removing a length LₐS.

Here r = p₀/n₀, x is the distance from the injector edge divided by Lₐ, t = d/Lₐ, y = 1/r and v = exp(−t). Q = t − S is the remaining effective length divided by Lₐ.
-/

open Real

namespace AccessLengthRemovedByHoleInjection

/-- For positive r and x, the resistance integrand 1/(1 + r·exp(−x)) equals 1 plus the derivative of ln(1 + r·exp(−x)) with respect to x. -/
theorem resistance_integrand_eq_one_add_deriv_log (r x : ℝ) (hr : 0 < r) (hx : 0 < x) :
    1 + deriv (fun x ↦ log (1 + r * exp (-x))) x = 1 / (1 + r * exp (-x)) := by
  have hder : HasDerivAt (fun x ↦ log (1 + r * exp (-x))) _ x :=
    (((hasDerivAt_id' _).fun_neg.exp.const_mul r).const_add 1).log (by positivity)
  rw [hder.deriv]
  field_simp
  ring

/-- For positive t and y, the scaled removed length S at injection ratio r = 1/y equals t − Q, where Q = t − ln((1 + y)/(y + exp(−t))). -/
theorem removed_length_in_inverse_injection_ratio (t y Q : ℝ) (ht : 0 < t) (hy : 0 < y) (eQ : Q = t - log ((1 + y) / (y + exp (-t)))) :
    log ((1 + 1 / y) / (1 + 1 / y * exp (-t))) = t - Q := by
  subst eQ
  field_simp
  ring

/-- At fixed t > 0, the scaled remaining length t − ln((1 + y)/(y + exp(−t))) has derivative exp(t) − 1 with respect to y at the strong-injection point y = 0. -/
theorem remaining_length_slope_at_strong_injection (t : ℝ) (ht : 0 < t) (hne : 0 + exp (-t) ≠ 0) :
    deriv (fun y ↦ t - log ((1 + y) / (y + exp (-t)))) 0 = exp t - 1 := by
  have hder : HasDerivAt (fun y ↦ t - log ((1 + y) / (y + exp (-t)))) _ 0 :=
    ((((hasDerivAt_id' _).const_add 1).fun_div ((hasDerivAt_id' _).add_const (exp (-t))) (by positivity)).log (by positivity)).const_sub t
  rw [hder.deriv]
  simp only [Real.exp_add, Real.exp_sub, Real.exp_neg]
  field_simp
  ring

/-- For r > 0, the scaled removed length ln((1 + r)/(1 + r·v)), evaluated at the long-section point v = 0, equals ln(1 + r). -/
theorem removed_length_value_for_long_section (r : ℝ) (hr : 0 < r) (hne : 1 + r * 0 ≠ 0) :
    log ((1 + r) / (1 + r * 0)) = log (1 + r) := by
  ring

/-- At fixed r > 0, the scaled removed length ln((1 + r)/(1 + r·v)) has derivative −r with respect to v at the long-section point v = 0. -/
theorem removed_length_slope_for_long_section (r : ℝ) (hr : 0 < r) (hne : 1 + r * 0 ≠ 0) :
    deriv (fun v ↦ log ((1 + r) / (1 + r * v))) 0 = -r := by
  have hder : HasDerivAt (fun v ↦ log ((1 + r) / (1 + r * v))) _ 0 :=
    ((hasDerivAt_const _ (1 + r)).fun_div (((hasDerivAt_id' _).const_mul r).const_add 1) (by positivity)).log (by positivity)
  rw [hder.deriv]
  field_simp
  ring

end AccessLengthRemovedByHoleInjection
